import Mathlib

/-!
# Steady coverages and nitrogen consumption in the Berg model of Ti/N₂ sputtering

In the Berg model, Φ ions per second strike a titanium target (area A_t), each ejecting Y_m Ti atoms from metal or Y_c TiN units from compound. Everything sputtered lands uniformly on a collector (area A_c). N₂, with flux F proportional to its pressure, sticks only on metal, with probability α, forming two TiN units per molecule.

The variables, all positive, are x = 2αFA_t/(ΦY_c), the nitrogen pressure relative to that at which half the target is covered; rr = Y_m/Y_c; and aa = A_c/A_t. Rates are in units of ΦY_c: h is the removal rate of Ti, free or bound, and g is twice the N₂ consumption rate.

The steady TiN fractions θ_t (target) and θ_c (collector) obey the balances x(1−θ_t) = θ_t and (aa·x+θ_t)(1−θ_c) = rr(1−θ_t)θ_c. W abbreviates x+aa·x(1+x).
-/

open Real

namespace SteadyCoveragesAndNitrogenConsumptionIn

/-- The coverage θ_t = x/(1+x) satisfies the target balance x(1−θ_t) = θ_t, in which compound forms as fast as it is sputtered away. -/
theorem target_coverage_solves_target_balance (x : ℝ) (hx : 0 < x) :
    x * (1 - x / (1 + x)) = x / (1 + x) := by
  field_simp
  ring

/-- At the target coverage θ_t = x/(1+x), the removal rates from metal, rr(1−θ_t), and from compound, θ_t, add up to h = (rr+x)/(1+x). -/
theorem titanium_removal_rate_closed_form (x rr : ℝ) (hx : 0 < x) (hrr : 0 < rr) :
    rr * (1 - x / (1 + x)) + x / (1 + x) = (rr + x) / (1 + x) := by
  field_simp
  ring

/-- With θ_t = x/(1+x), the coverage θ_c = W/(rr+W) satisfies the collector balance: metal turns into compound, by reaction or by being covered with TiN, as fast as compound is covered with Ti. -/
theorem collector_coverage_solves_collector_balance (x rr aa : ℝ) (hx : 0 < x) (hrr : 0 < rr) (haa : 0 < aa) :
    (aa * x + x / (1 + x)) * (1 - (x + aa * x * (1 + x)) / (rr + x + aa * x * (1 + x))) = rr * (1 - x / (1 + x)) * (x + aa * x * (1 + x)) / (rr + x + aa * x * (1 + x)) := by
  field_simp
  ring

/-- At the coverages θ_t = x/(1+x) and θ_c = W/(rr+W), the nitrogen atoms taken up by target and collector together, g = x(1−θ_t) + aa·x(1−θ_c), equal θ_c·h, the collector coverage times the titanium removal rate. -/
theorem nitrogen_consumption_eq_collector_coverage_mul_removal_rate (x rr aa : ℝ) (hx : 0 < x) (hrr : 0 < rr) (haa : 0 < aa) :
    x * (1 - x / (1 + x)) + aa * x * (1 - (x + aa * x * (1 + x)) / (rr + x + aa * x * (1 + x))) = (x + aa * x * (1 + x)) / (rr + x + aa * x * (1 + x)) * (rr + x) / (1 + x) := by
  field_simp
  ring

/-- The derivative of the collector coverage θ_c = W/(rr+W) with respect to the reduced pressure x is rr(1+aa(1+2x))/(rr+W)². -/
theorem deriv_collector_coverage (x rr aa : ℝ) (hx : 0 < x) (hrr : 0 < rr) (haa : 0 < aa) :
    deriv (fun x ↦ (x + aa * x * (1 + x)) / (rr + x + aa * x * (1 + x))) x = rr * (1 + aa * (1 + 2 * x)) / (rr + x + aa * x * (1 + x)) ^ 2 := by
  have hder : HasDerivAt (fun x ↦ (x + aa * x * (1 + x)) / (rr + x + aa * x * (1 + x))) _ x :=
    ((hasDerivAt_id' _).fun_add (((hasDerivAt_id' _).const_mul aa).fun_mul ((hasDerivAt_id' _).const_add 1))).fun_div (((hasDerivAt_id' _).const_add rr).fun_add (((hasDerivAt_id' _).const_mul aa).fun_mul ((hasDerivAt_id' _).const_add 1))) (by positivity)
  rw [hder.deriv]
  ring

/-- The derivative of the nitrogen consumption g = θ_c·h with respect to x is θ_c′·h − θ_c(rr−1)/(1+x)², where θ_c′ = rr(1+aa(1+2x))/(rr+W)² is the derivative of the collector coverage with respect to x. -/
theorem deriv_nitrogen_consumption (x rr aa : ℝ) (hx : 0 < x) (hrr : 0 < rr) (haa : 0 < aa) :
    deriv (fun x ↦ (x + aa * x * (1 + x)) / (rr + x + aa * x * (1 + x)) * (rr + x) / (1 + x)) x = rr * (1 + aa * (1 + 2 * x)) / (rr + x + aa * x * (1 + x)) ^ 2 * (rr + x) / (1 + x) - (x + aa * x * (1 + x)) / (rr + x + aa * x * (1 + x)) * (rr - 1) / (1 + x) ^ 2 := by
  have hder : HasDerivAt (fun x ↦ (x + aa * x * (1 + x)) / (rr + x + aa * x * (1 + x)) * (rr + x) / (1 + x)) _ x :=
    ((((hasDerivAt_id' _).fun_add (((hasDerivAt_id' _).const_mul aa).fun_mul ((hasDerivAt_id' _).const_add 1))).fun_div (((hasDerivAt_id' _).const_add rr).fun_add (((hasDerivAt_id' _).const_mul aa).fun_mul ((hasDerivAt_id' _).const_add 1))) (by positivity)).fun_mul ((hasDerivAt_id' _).const_add rr)).fun_div ((hasDerivAt_id' _).const_add 1) (by positivity)
  rw [hder.deriv]
  field_simp
  ring

/-- Minus the derivative of the nitrogen consumption g = θ_c·h with respect to x equals aa·rr(aa·x²−rr)/(rr+W)² − 1/(1+x)². -/
theorem neg_deriv_nitrogen_consumption_closed_form (x rr aa : ℝ) (hx : 0 < x) (hrr : 0 < rr) (haa : 0 < aa) :
    -deriv (fun x ↦ (x + aa * x * (1 + x)) / (rr + x + aa * x * (1 + x)) * (rr + x) / (1 + x)) x = aa * rr * (aa * x ^ 2 - rr) / (rr + x + aa * x * (1 + x)) ^ 2 - 1 / (1 + x) ^ 2 := by
  have hder : HasDerivAt (fun x ↦ (x + aa * x * (1 + x)) / (rr + x + aa * x * (1 + x)) * (rr + x) / (1 + x)) _ x :=
    ((((hasDerivAt_id' _).fun_add (((hasDerivAt_id' _).const_mul aa).fun_mul ((hasDerivAt_id' _).const_add 1))).fun_div (((hasDerivAt_id' _).const_add rr).fun_add (((hasDerivAt_id' _).const_mul aa).fun_mul ((hasDerivAt_id' _).const_add 1))) (by positivity)).fun_mul ((hasDerivAt_id' _).const_add rr)).fun_div ((hasDerivAt_id' _).const_add 1) (by positivity)
  rw [hder.deriv]
  field_simp
  ring

end SteadyCoveragesAndNitrogenConsumptionIn
